import Mathlib

/-!
# Schottky diode with series resistance

A Schottky diode is modelled as a junction in series with a resistance Rₛ, in steady state at fixed temperature T, with no parallel current path. Current I and terminal voltage V obey I = Iₛ[exp((V − IRₛ)/a) − 1], equivalently V = a·ln(1 + I/Iₛ) + IRₛ. Here Iₛ is the saturation current and a = nkT/q, with ideality factor n, Boltzmann constant k and elementary charge q. Iₛ, Rₛ and n are positive and independent of bias. With s = IₛRₛ/a and w = (I + Iₛ)Rₛ/a, the diode law becomes w + ln w = L, where L = ln s + V/a + s.

In the theorems, aa is a, rr is Rₛ, js is Iₛ, LL is L, and log is the natural logarithm. The variable u is w in the first theorem, an iterate for w in the second, and the current I in the third.
-/

open Real

namespace SchottkyDiodeWithSeriesResistance

/-- For w > 0, substituting the current I = aw/Rₛ − Iₛ into the terminal voltage a·ln(1 + I/Iₛ) + IRₛ gives a(w − s + ln(w/s)), where s = IₛRₛ/a. -/
theorem terminal_voltage_in_terms_of_reduced_current (aa rr js u : ℝ) (haa : 0 < aa) (hrr : 0 < rr) (hjs : 0 < js) (hu : 0 < u) :
    aa * log (1 + (aa * u / rr - js) / js) + (aa * u / rr - js) * rr = aa * (u - js * rr / aa + log (u / (js * rr / aa))) := by
  field_simp
  ring

/-- For f(w) = w + ln w − L with L > 0, the Newton step w − f(w)/f′(w) from an iterate w > 0 with f′(w) ≠ 0 equals w(1 + L − ln w)/(1 + w). -/
theorem newton_step_for_reduced_current (u LL : ℝ) (hu : 0 < u) (hLL : 0 < LL) (hne : deriv (fun u ↦ u + log u - LL) u ≠ 0) :
    u - (u + log u - LL) / deriv (fun u ↦ u + log u - LL) u = u * (1 + LL - log u) / (1 + u) := by
  have hder : HasDerivAt (fun u ↦ u + log u - LL) _ u :=
    ((hasDerivAt_id' _).fun_add ((hasDerivAt_id' _).log (by positivity))).sub_const LL
  rw [hder.deriv]
  field_simp
  ring

/-- At a forward current I > 0, the derivative of the terminal voltage a·ln(1 + I/Iₛ) + IRₛ with respect to I is Rₛ + a/(I + Iₛ), the series resistance plus the differential resistance of the junction. -/
theorem differential_resistance_eq_series_plus_junction (aa rr js u : ℝ) (haa : 0 < aa) (hrr : 0 < rr) (hjs : 0 < js) (hu : 0 < u) :
    deriv (fun u ↦ aa * log (1 + u / js) + u * rr) u = rr + aa / (u + js) := by
  have hder : HasDerivAt (fun u ↦ aa * log (1 + u / js) + u * rr) _ u :=
    (((((hasDerivAt_id' _).div_const js).const_add 1).log (by positivity)).const_mul aa).fun_add ((hasDerivAt_id' _).mul_const rr)
  rw [hder.deriv]
  field_simp
  ring

end SchottkyDiodeWithSeriesResistance
